import Mathlib

/-!
# Ultraviolet erase of a floating gate to a conductance-weighted potential

A floating gate couples through constant capacitances q1, q2, q3 (sum qsum) to electrodes at fixed potentials v1, v2, v3. From time t = 0, ultraviolet light drives photoemission currents, the only currents flowing. Charge conservation requires qsum·dV/dt = −(total current from gate to electrodes), with V the gate potential.

For linear currents, the conductances are k1, k2, k3 (sum ksum), vs is the initial gate potential, and vt the potential at time t. vg is the conductance-weighted mean of the electrode potentials, qres the gate charge at potential vg, and lam a common conductance-to-capacitance ratio.

In the saturated case, path 1 carries the constant current −bb, path 2 is linear with its electrode at 0 V, and no third current flows. The gate reaches path 2's knee voltage ww at time ts; vtail is its potential afterwards. Capacitances and conductances are positive.
-/

open Real

namespace UltravioletEraseOfAFloatingGate

/-- For t > 0, the potential vt = vg + (vs − vg)·exp(−t·ksum/qsum) satisfies charge conservation with linear currents: qsum times its time derivative is minus the sum of the three currents ki·(vt − vi). -/
theorem exponential_relaxation_satisfies_charge_conservation (k1 k2 k3 q1 q2 q3 t v1 v2 v3 vs qsum ksum vg vt : ℝ) (hk1 : 0 < k1) (hk2 : 0 < k2)
    (hk3 : 0 < k3) (hq1 : 0 < q1) (hq2 : 0 < q2) (hq3 : 0 < q3) (ht : 0 < t)
    (eqsum : qsum = q1 + q2 + q3) (eksum : ksum = k1 + k2 + k3)
    (evg : vg = (k1 * v1 + k2 * v2 + k3 * v3) / ksum)
    (evt : vt = vg + (vs - vg) * exp ((-t) * ksum / qsum)) :
    qsum * deriv (fun t ↦ (k1 * v1 + k2 * v2 + k3 * v3) / (k1 + k2 + k3) + (vs - (k1 * v1 + k2 * v2 + k3 * v3) / (k1 + k2 + k3)) * exp ((-t) * (k1 + k2 + k3) / (q1 + q2 + q3))) t = -(k1 * (vt - v1) + k2 * (vt - v2) + k3 * (vt - v3)) := by
  subst evt evg eksum eqsum
  have hder : HasDerivAt (fun t ↦ (k1 * v1 + k2 * v2 + k3 * v3) / (k1 + k2 + k3) + (vs - (k1 * v1 + k2 * v2 + k3 * v3) / (k1 + k2 + k3)) * exp ((-t) * (k1 + k2 + k3) / (q1 + q2 + q3))) _ t :=
    ((((hasDerivAt_id' _).fun_neg.mul_const (k1 + k2 + k3)).div_const (q1 + q2 + q3)).exp.const_mul (vs - (k1 * v1 + k2 * v2 + k3 * v3) / (k1 + k2 + k3))).const_add ((k1 * v1 + k2 * v2 + k3 * v3) / (k1 + k2 + k3))
  rw [hder.deriv]
  field_simp
  ring

/-- At t = 0, the exponential relaxation towards the conductance-weighted mean potential takes the value vs. -/
theorem exponential_relaxation_starts_at_initial_potential (k1 k2 k3 q1 q2 q3 v1 v2 v3 vs : ℝ) (hk1 : 0 < k1) (hk2 : 0 < k2) (hk3 : 0 < k3)
    (hq1 : 0 < q1) (hq2 : 0 < q2) (hq3 : 0 < q3) :
    (k1 * v1 + k2 * v2 + k3 * v3) / (k1 + k2 + k3) + (vs - (k1 * v1 + k2 * v2 + k3 * v3) / (k1 + k2 + k3)) * exp ((-0) * (k1 + k2 + k3) / (q1 + q2 + q3)) = vs := by
  norm_num

/-- The gate charge at potential vg is qsum times the sum of the electrode potentials, each weighted by its conductance fraction minus its capacitance fraction, ki/ksum − qi/qsum. -/
theorem residual_charge_from_conductance_and_capacitance_fractions (k1 k2 k3 q1 q2 q3 v1 v2 v3 ksum vg qres qsum : ℝ) (hk1 : 0 < k1) (hk2 : 0 < k2)
    (hk3 : 0 < k3) (hq1 : 0 < q1) (hq2 : 0 < q2) (hq3 : 0 < q3) (eksum : ksum = k1 + k2 + k3)
    (evg : vg = (k1 * v1 + k2 * v2 + k3 * v3) / ksum)
    (eqres : qres = q1 * (vg - v1) + q2 * (vg - v2) + q3 * (vg - v3))
    (eqsum : qsum = q1 + q2 + q3) :
    qres = qsum * ((k1 / ksum - q1 / qsum) * v1 + (k2 / ksum - q2 / qsum) * v2 + (k3 / ksum - q3 / qsum) * v3) := by
  subst eqsum eqres evg eksum
  field_simp
  ring

/-- The derivative of the residual charge with respect to the electrode potential v1 is (q1·qsum/ksum)·(k1/q1 − ksum/qsum). -/
theorem residual_charge_derivative_in_first_electrode_potential (k1 k2 k3 q1 q2 q3 v1 v2 v3 ksum qsum : ℝ) (hk1 : 0 < k1) (hk2 : 0 < k2) (hk3 : 0 < k3)
    (hq1 : 0 < q1) (hq2 : 0 < q2) (hq3 : 0 < q3) (eksum : ksum = k1 + k2 + k3)
    (eqsum : qsum = q1 + q2 + q3) :
    deriv (fun v1 ↦ q1 * ((k1 * v1 + k2 * v2 + k3 * v3) / (k1 + k2 + k3) - v1) + q2 * ((k1 * v1 + k2 * v2 + k3 * v3) / (k1 + k2 + k3) - v2) + q3 * ((k1 * v1 + k2 * v2 + k3 * v3) / (k1 + k2 + k3) - v3)) v1 = q1 * qsum / ksum * (k1 / q1 - ksum / qsum) := by
  subst eqsum eksum
  have hder : HasDerivAt (fun v1 ↦ q1 * ((k1 * v1 + k2 * v2 + k3 * v3) / (k1 + k2 + k3) - v1) + q2 * ((k1 * v1 + k2 * v2 + k3 * v3) / (k1 + k2 + k3) - v2) + q3 * ((k1 * v1 + k2 * v2 + k3 * v3) / (k1 + k2 + k3) - v3)) _ v1 :=
    ((((((((hasDerivAt_id' _).const_mul k1).add_const (k2 * v2)).add_const (k3 * v3)).div_const (k1 + k2 + k3)).fun_sub (hasDerivAt_id' _)).const_mul q1).fun_add (((((((hasDerivAt_id' _).const_mul k1).add_const (k2 * v2)).add_const (k3 * v3)).div_const (k1 + k2 + k3)).sub_const v2).const_mul q2)).fun_add (((((((hasDerivAt_id' _).const_mul k1).add_const (k2 * v2)).add_const (k3 * v3)).div_const (k1 + k2 + k3)).sub_const v3).const_mul q3)
  rw [hder.deriv]
  field_simp
  ring

/-- If each conductance is the same positive multiple lam of its capacitance, the conductance-weighted mean of the electrode potentials equals the capacitance-weighted mean, which is the potential of the uncharged gate. -/
theorem weighted_means_agree_for_proportional_conductances (q1 q2 q3 lam v1 v2 v3 qsum : ℝ) (hq1 : 0 < q1) (hq2 : 0 < q2) (hq3 : 0 < q3)
    (hlam : 0 < lam) (eqsum : qsum = q1 + q2 + q3) :
    (lam * q1 * v1 + lam * q2 * v2 + lam * q3 * v3) / (lam * q1 + lam * q2 + lam * q3) = (q1 * v1 + q2 * v2 + q3 * v3) / qsum := by
  subst eqsum
  field_simp

/-- The potential vtail = bb/k2 + (ww − bb/k2)·exp(−(t − ts)·k2/qsum) satisfies charge conservation with one saturated and one linear path: qsum times its time derivative is −(k2·vtail − bb). -/
theorem saturated_tail_satisfies_charge_conservation (k2 q1 q2 q3 t bb ww ts qsum vtail : ℝ) (hk2 : 0 < k2) (hq1 : 0 < q1) (hq2 : 0 < q2)
    (hq3 : 0 < q3) (ht : 0 < t) (hbb : 0 < bb) (hww : 0 < ww) (hts : 0 < ts)
    (eqsum : qsum = q1 + q2 + q3)
    (evtail : vtail = bb / k2 + (ww - bb / k2) * exp ((-(t - ts)) * k2 / qsum)) :
    qsum * deriv (fun t ↦ bb / k2 + (ww - bb / k2) * exp ((-(t - ts)) * k2 / (q1 + q2 + q3))) t = -(k2 * vtail - bb) := by
  subst evtail eqsum
  have hder : HasDerivAt (fun t ↦ bb / k2 + (ww - bb / k2) * exp ((-(t - ts)) * k2 / (q1 + q2 + q3))) _ t :=
    (((((hasDerivAt_id' _).sub_const ts).fun_neg.mul_const k2).div_const (q1 + q2 + q3)).exp.const_mul (ww - bb / k2)).const_add (bb / k2)
  rw [hder.deriv]
  field_simp
  ring

end UltravioletEraseOfAFloatingGate
